import Mathlib

/-!
# Gate-voltage transient of interface traps at constant capacitance

An n-type silicon capacitor in depletion is held at constant capacitance, and so at constant depletion width w, while its interface traps emit electrons to the conduction band without recapture. Doping and oxide charge are fixed, and the traps do not follow the measuring frequency. V0 is the constant part of the gate voltage, Q the elementary charge, Nd the donor density, es the permittivity of silicon and Cx the oxide capacitance per unit area. n1 and n2 are the trapped electrons per unit area at the times t₁ and t₂. For a slice of initially filled traps with constant capture cross-section, s is the energy above the slice centre divided by k_BT, u is the emission rate at the centre times t₁, and rr = t₂/t₁. The occupancies at t₁ and t₂ are then exp(−u eˢ) and exp(−rr u eˢ).
-/

open Real

namespace GateVoltageTransientOfInterfaceTraps

/-- At the same depletion width, the gate voltage at t₁ minus that at t₂ is the elementary charge times the drop in trapped electrons per unit area, divided by the oxide capacitance per unit area. -/
theorem gate_voltage_difference_at_fixed_depletion_width (V0 Q Nd w es Cx n1 n2 : ℝ) (hV0 : 0 < V0) (hQ : 0 < Q) (hNd : 0 < Nd) (hw : 0 < w)
    (hes : 0 < es) (hCx : 0 < Cx) (hn1 : 0 < n1) (hn2 : 0 < n2) :
    V0 - Q * Nd * w ^ 2 / (2 * es) - (Q * Nd * w - Q * n1) / Cx - (V0 - Q * Nd * w ^ 2 / (2 * es) - (Q * Nd * w - Q * n2) / Cx) = Q * (n1 - n2) / Cx := by
  ring

/-- For the trap occupancy at t₁ minus that at t₂, at an energy above the slice centre, u times the derivative with respect to u at fixed rr equals the derivative with respect to s at fixed u and rr. -/
theorem u_mul_deriv_u_eq_deriv_s_of_occupancy_difference (u s rr : ℝ) (hu : 0 < u) (hs : 0 < s) (hrr : 0 < rr) :
    u * deriv (fun u ↦ exp ((-u) * exp s) - exp ((-rr) * u * exp s)) u = deriv (fun s ↦ exp ((-u) * exp s) - exp ((-rr) * u * exp s)) s := by
  have hder1 : HasDerivAt (fun u ↦ exp ((-u) * exp s) - exp ((-rr) * u * exp s)) _ u :=
    ((hasDerivAt_id' _).fun_neg.mul_const (exp s)).exp.fun_sub (((hasDerivAt_id' _).const_mul (-rr)).mul_const (exp s)).exp
  have hder2 : HasDerivAt (fun s ↦ exp ((-u) * exp s) - exp ((-rr) * u * exp s)) _ s :=
    ((hasDerivAt_id' _).exp.const_mul (-u)).exp.fun_sub ((hasDerivAt_id' _).exp.const_mul ((-rr) * u)).exp
  rw [hder1.deriv, hder2.deriv]
  ring

end GateVoltageTransientOfInterfaceTraps
